import Mathlib

/-!
# Threshold shift from light-ionised oxygen vacancies in a depleted transistor film

Light ionises uniformly distributed, initially neutral oxygen vacancies in a transistor film kept depleted by a negative gate voltage. Each neutral vacancy ionises at the constant rate gs, releasing two electrons; each ionised one recovers at the constant rate rs. After stress time t the ionised fraction is f(t) = gs/(gs+rs)·(1 − exp(−(gs+rs)t)).

The film has thickness ds and permittivity es and lies on a gate insulator of capacitance per area Cs. The ionised vacancies form the uniform charge density rho; free carriers are neglected. With x the distance from the insulator interface and zero field at x = ds, the one-dimensional Poisson equation gives the potential relative to the interface, u(x) = rho·(ds·x − x²/2)/es. The threshold shift, read at fixed interface potential, is −rho·ds/Cs. The number a is the largest allowed magnitude of this shift divided by its saturation magnitude.
-/

open Real

namespace ThresholdShiftFromLightIonisedOxygen

/-- For t > 0 the ionised fraction f satisfies the rate equation df/dt = gs·(1 − f) − rs·f, ionisation minus recovery. -/
theorem ionised_fraction_satisfies_rate_equation (t gs rs : ℝ) (ht : 0 < t) (hgs : 0 < gs) (hrs : 0 < rs) :
    deriv (fun t ↦ gs / (gs + rs) * (1 - exp ((-(gs + rs)) * t))) t = gs * (1 - gs / (gs + rs) * (1 - exp ((-(gs + rs)) * t))) - rs * gs / (gs + rs) * (1 - exp ((-(gs + rs)) * t)) := by
  have hder : HasDerivAt (fun t ↦ gs / (gs + rs) * (1 - exp ((-(gs + rs)) * t))) _ t :=
    (((hasDerivAt_id' _).const_mul (-(gs + rs))).exp.const_sub 1).const_mul (gs / (gs + rs))
  rw [hder.deriv]
  field_simp
  ring

/-- The net ionisation rate per vacancy, gs·(1 − f(t)) − rs·f(t), equals gs·exp(−(gs+rs)t). -/
theorem net_ionisation_rate_decays_exponentially (t gs rs : ℝ) (ht : 0 < t) (hgs : 0 < gs) (hrs : 0 < rs) :
    gs * (1 - gs / (gs + rs) * (1 - exp ((-(gs + rs)) * t))) - rs * gs / (gs + rs) * (1 - exp ((-(gs + rs)) * t)) = gs * exp ((-(gs + rs)) * t) := by
  field_simp
  ring

/-- The displacement field at the interface, −es·du/dx at x = 0, divided by the insulator capacitance per area Cs equals −rho·ds/Cs, the expression for the threshold shift. -/
theorem interface_displacement_over_capacitance_eq_threshold_shift (ds Cs es rho : ℝ) (hds : 0 < ds) (hCs : 0 < Cs) (hes : 0 < es) (hrho : 0 < rho) :
    (-es) * deriv (fun x ↦ rho * (ds * x - x ^ 2 / 2) / es) 0 / Cs = (-rho) * ds / Cs := by
  have hder : HasDerivAt (fun x ↦ rho * (ds * x - x ^ 2 / 2) / es) _ 0 :=
    ((((hasDerivAt_id' _).const_mul ds).fun_sub (((hasDerivAt_id' _).fun_pow 2).div_const 2)).const_mul rho).div_const es
  rw [hder.deriv]
  field_simp
  ring

/-- For a positive ratio a of allowed shift to saturated shift, (1 − a)² exceeds 1 − 2a by exactly a². -/
theorem one_sub_limit_ratio_squared_exceeds_one_sub_twice_ratio (a : ℝ) (ha : 0 < a) :
    (1 - a) ^ 2 - (1 - 2 * a) = a ^ 2 := by
  ring

/-- The potential u(x) equals the product of the factor Cs·ds/(2·es), the magnitude rho·ds/Cs of the threshold shift, and the parabolic profile 1 − (1 − x/ds)². -/
theorem film_potential_in_terms_of_threshold_shift (x ds Cs es rho : ℝ) (hx : 0 < x) (hds : 0 < ds) (hCs : 0 < Cs) (hes : 0 < es)
    (hrho : 0 < rho) :
    rho * (ds * x - x ^ 2 / 2) / es = Cs * ds / (2 * es) * (rho * ds / Cs) * (1 - (1 - x / ds) ^ 2) := by
  field_simp
  ring

end ThresholdShiftFromLightIonisedOxygen
